import Mathlib

/-!
# Planck's formula and Wien's scaling law

Slowly stretching a mirrored cavity by a factor s divides every mode frequency and the temperature by s. For equilibrium radiation this gives Wien's scaling law: the energy per volume and frequency is u(ν,T) = s³u(ν/s,T/s) = ν³f(ν/T), and the radiance per wavelength is L = (c/4π)(−dν/dλ)u = T⁵G(λT), with G(x) = (c⁵/4πx⁵)f(c/x). The theorems check these relations for Planck's formula, which is taken as given.

Here nu is the frequency ν, lam the vacuum wavelength λ = c/ν, T the temperature, s the ratio of new to old side length, x the product λT, cs the speed of light c, hh the Planck constant h, and kk the Boltzmann constant k. All are positive, and the denominators exp(…) − 1 are assumed nonzero. The first theorem sets h/k = 1 and drops the constant factor 8πh/c³.
-/

open Real

namespace PlanckSFormulaAndWienS

/-- The Planck shape ν³/(exp(ν/T) − 1) is unchanged when ν and T are both divided by s and the result is multiplied by s³. -/
theorem planck_shape_invariant_under_scaling (s nu T : ℝ) (hs : 0 < s) (hnu : 0 < nu) (hT : 0 < T)
    (hne : exp (nu / s / (T / s)) - 1 ≠ 0) (hne1 : exp (nu / T) - 1 ≠ 0) :
    s ^ 3 * ((nu / s) ^ 3 / (exp (nu / s / (T / s)) - 1)) = nu ^ 3 / (exp (nu / T) - 1) := by
  field_simp

/-- Planck's energy density (8πhν³/c³)/(exp(hν/(kT)) − 1) at ν = c/λ, multiplied by c/(4π) and by −dν/dλ, equals Planck's radiance (2hc²/λ⁵)/(exp(hc/(λkT)) − 1). -/
theorem planck_radiance_from_energy_density (T lam cs hh kk : ℝ) (hT : 0 < T) (hlam : 0 < lam) (hcs : 0 < cs) (hhh : 0 < hh)
    (hkk : 0 < kk) (hne : exp (hh * (cs / lam) / (kk * T)) - 1 ≠ 0)
    (hne1 : exp (hh * cs / (lam * kk * T)) - 1 ≠ 0) :
    cs / (4 * π) * (-deriv (fun lam ↦ cs / lam) lam) * ((cs / lam) ^ 3 * 8 * π * hh / cs ^ 3 / (exp (hh * (cs / lam) / (kk * T)) - 1)) = 2 * hh * cs ^ 2 / lam ^ 5 / (exp (hh * cs / (lam * kk * T)) - 1) := by
  have hder : HasDerivAt (fun lam ↦ cs / lam) _ lam :=
    (hasDerivAt_const _ cs).fun_div (hasDerivAt_id' _) (by positivity)
  rw [hder.deriv]
  field_simp
  ring

/-- For f(y) = (8πh/c³)/(exp(hy/k) − 1), the function G(x) = c⁵/(4πx⁵) · f(c/x) equals (2hc²/x⁵)/(exp(hc/(xk)) − 1). -/
theorem planck_wavelength_scaling_function_from_frequency_form (x cs hh kk : ℝ) (hx : 0 < x) (hcs : 0 < cs) (hhh : 0 < hh) (hkk : 0 < kk)
    (hne : exp (hh * (cs / x) / kk) - 1 ≠ 0) (hne1 : exp (hh * cs / (x * kk)) - 1 ≠ 0) :
    cs ^ 5 / (4 * π * x ^ 5) * (8 * π * hh / cs ^ 3 / (exp (hh * (cs / x) / kk) - 1)) = 2 * hh * cs ^ 2 / x ^ 5 / (exp (hh * cs / (x * kk)) - 1) := by
  field_simp
  ring

/-- Planck's radiance at wavelength λ and temperature T equals T⁵G(λT), with G(x) = (2hc²/x⁵)/(exp(hc/(xk)) − 1). -/
theorem planck_radiance_has_wien_scaling_form (T lam cs hh kk : ℝ) (hT : 0 < T) (hlam : 0 < lam) (hcs : 0 < cs) (hhh : 0 < hh)
    (hkk : 0 < kk) (hne : exp (hh * cs / (lam * T * kk)) - 1 ≠ 0)
    (hne1 : exp (hh * cs / (lam * kk * T)) - 1 ≠ 0) :
    T ^ 5 * (2 * hh * cs ^ 2 / (lam * T) ^ 5 / (exp (hh * cs / (lam * T * kk)) - 1)) = 2 * hh * cs ^ 2 / lam ^ 5 / (exp (hh * cs / (lam * kk * T)) - 1) := by
  field_simp

end PlanckSFormulaAndWienS
